import Mathlib

/-!
# Counting the metal atoms in a volatile hydroxide

Solid MO_z in equilibrium with steam and oxygen forms dilute ideal-gas molecules with q metal, y oxygen and hh hydrogen atoms. Their pressure is proportional to K·aa^q·p(H₂O)^α·p(O₂)^β, with equilibrium constant K, oxide activity aa, α = hh/2 and β = (y−q·z−hh/2)/2. Molecules differing by MO_z units share α and β. For one such family, with partial pressures p_q, mass loss into saturated carrier gas is proportional to P = Σq·p_q.

Hs and Ss are the monomer's standard reaction enthalpy and entropy, taken constant; Rg is the gas constant, Ts the temperature. At fixed temperature and gas supply, c1, c2, c3 are the monomer, dimer and trimer pressures at aa=1, and t = ln(aa). With only monomer and dimer, ff is the dimer's share of vaporised metal at aa=1, and rr is the mass loss at activity aa divided by that at aa=1.
-/

open Real

namespace CountingTheMetalAtomsInA

/-- The steam exponent α plus twice the oxygen exponent β equals y − q·z, the molecule's oxygen count minus that of q oxide units. -/
theorem steam_plus_twice_oxygen_exponent_eq_excess_oxygen (q y hh z : ℝ) (hq : 0 < q) (hy : 0 < y) (hhh : 0 < hh) (hz : 0 < z) :
    hh / 2 + 2 * ((y - q * z - hh / 2) / 2) = y - q * z := by
  ring

/-- For the monomer constant K = exp(−(Hs − Ts·Ss)/(Rg·Ts)), the van 't Hoff enthalpy of the halved constant, Rg·Ts²·d ln(K/2)/dTs, is still Hs. -/
theorem halved_equilibrium_constant_has_same_vant_hoff_enthalpy (Hs Ss Rg Ts : ℝ) (hRg : 0 < Rg) (hTs : 0 < Ts) :
    Rg * Ts ^ 2 * deriv (fun Ts ↦ log (exp ((-(Hs - Ts * Ss)) / (Rg * Ts)) / 2)) Ts = Hs := by
  have hder : HasDerivAt (fun Ts ↦ log (exp ((-(Hs - Ts * Ss)) / (Rg * Ts)) / 2)) _ Ts :=
    (((((hasDerivAt_id' _).mul_const Ss).const_sub Hs).fun_neg.fun_div ((hasDerivAt_id' _).const_mul Rg) (by positivity)).exp.div_const 2).log (by positivity)
  rw [hder.deriv]
  field_simp
  ring

/-- For a mixture of monomer, dimer and trimer, the slope of ln P against t = ln(aa) is Σq²·p_q/P, the mean metal count weighted by the metal each member carries. -/
theorem activity_slope_eq_metal_weighted_mean_count (t c1 c2 c3 : ℝ) (hc1 : 0 < c1) (hc2 : 0 < c2) (hc3 : 0 < c3) :
    deriv (fun t ↦ log (c1 * exp t + 2 * c2 * exp (2 * t) + 3 * c3 * exp (3 * t))) t = (c1 * exp t + 4 * c2 * exp (2 * t) + 9 * c3 * exp (3 * t)) / (c1 * exp t + 2 * c2 * exp (2 * t) + 3 * c3 * exp (3 * t)) := by
  have hder : HasDerivAt (fun t ↦ log (c1 * exp t + 2 * c2 * exp (2 * t) + 3 * c3 * exp (3 * t))) _ t :=
    ((((hasDerivAt_id' _).exp.const_mul c1).fun_add (((hasDerivAt_id' _).const_mul 2).exp.const_mul (2 * c2))).fun_add (((hasDerivAt_id' _).const_mul 3).exp.const_mul (3 * c3))).log (by positivity)
  rw [hder.deriv]
  ring

/-- For a monomer–dimer mixture with mass-loss ratio rr = (c1·aa + 2·c2·aa²)/(c1 + 2·c2) at a positive activity aa ≠ 1, the expression (aa − rr)/(aa·(1 − aa)) equals 2·c2/(c1 + 2·c2), the dimer's share of the metal at unit activity. -/
theorem dimer_share_formula_eq_metal_fraction_at_unit_activity (c1 c2 aa : ℝ) (hc1 : 0 < c1) (hc2 : 0 < c2) (haa : 0 < aa) (hne : aa * (1 - aa) ≠ 0) :
    (aa - (c1 * aa + 2 * c2 * aa ^ 2) / (c1 + 2 * c2)) / (aa * (1 - aa)) = 2 * c2 / (c1 + 2 * c2) := by
  grind

/-- At a positive activity aa ≠ 1, inserting the mass-loss ratio rr = (1 − ff)·aa + ff·aa² into (aa − rr)/(aa·(1 − aa)) returns the dimer share ff. -/
theorem dimer_share_recovered_from_mass_loss_ratio (aa ff : ℝ) (haa : 0 < aa) (hff : 0 < ff) (hne : aa * (1 - aa) ≠ 0) :
    (aa - ((1 - ff) * aa + ff * aa ^ 2)) / (aa * (1 - aa)) = ff := by
  grind

/-- At a fixed positive activity aa ≠ 1, rr times the derivative of the inferred dimer share (aa − rr)/(aa·(1 − aa)) with respect to rr equals −rr/(aa·(1 − aa)). This is the shift in the share per unit relative change in the mass-loss ratio. -/
theorem dimer_share_sensitivity_to_relative_change_in_ratio (aa rr : ℝ) (haa : 0 < aa) (hrr : 0 < rr) (hne : aa * (1 - aa) ≠ 0) :
    rr * deriv (fun rr ↦ (aa - rr) / (aa * (1 - aa))) rr = (-rr) / (aa * (1 - aa)) := by
  have hder : HasDerivAt (fun rr ↦ (aa - rr) / (aa * (1 - aa))) _ rr :=
    ((hasDerivAt_id' _).const_sub aa).div_const (aa * (1 - aa))
  rw [hder.deriv]
  ring

end CountingTheMetalAtomsInA
